import Mathlib

/-!
# Fast-neutral contamination from a drift before deceleration in an ion implanter

Singly charged ions cross a field-free, gas-filled drift before being decelerated. In independent collisions that leave speed and direction unchanged, ions are neutralised by electron capture (cross section sg) and neutral atoms are reionised (cross section sr). Particles leaving the drift neutral are not slowed and reach the wafer with excess energy.

The variable u is the gas column density crossed so far, in molecules per unit area. The capture thickness tt is sg times the whole drift's column density; without reionisation, a fraction exp(−tt) of the beam remains ionised. The factor gg is the probability that a neutral leaving the drift lands on the wafer, divided by that probability for an ion. The contamination, neutral dose divided by ion dose, is gg times the ratio of neutral fraction to ion fraction at the drift's end. All five quantities are positive.
-/

open Real

namespace FastNeutralContaminationFromADrift

/-- The neutral fraction f(u) = sg/(sg + sr) · (1 − exp(−(sg + sr)·u)) satisfies the balance df/du = sg·(1 − f) − sr·f for u > 0: gain by electron capture minus loss by reionisation. -/
theorem neutral_fraction_satisfies_capture_reionisation_balance (u sg sr : ℝ) (hu : 0 < u) (hsg : 0 < sg) (hsr : 0 < sr) :
    deriv (fun u ↦ sg / (sg + sr) * (1 - exp ((-(sg + sr)) * u))) u = sg * (1 - sg / (sg + sr) * (1 - exp ((-(sg + sr)) * u))) - sr * sg / (sg + sr) * (1 - exp ((-(sg + sr)) * u)) := by
  have hder : HasDerivAt (fun u ↦ sg / (sg + sr) * (1 - exp ((-(sg + sr)) * u))) _ u :=
    (((hasDerivAt_id' _).const_mul (-(sg + sr))).exp.const_sub 1).const_mul (sg / (sg + sr))
  rw [hder.deriv]
  field_simp
  ring

/-- Without reionisation, the contamination, gg times the neutral fraction 1 − exp(−tt) divided by the ion fraction exp(−tt), equals gg·(exp(tt) − 1). -/
theorem contamination_without_reionisation (tt gg : ℝ) (htt : 0 < tt) (hgg : 0 < gg) :
    gg * (1 - exp (-tt)) / exp (-tt) = gg * (exp tt - 1) := by
  simp only [Real.exp_add, Real.exp_sub, Real.exp_neg]
  field_simp

end FastNeutralContaminationFromADrift
